import Mathlib

/-!
# Monotonicity of the explicit Godunov update for level-set growth in three dimensions

A solid occupying φ < 0 grows at constant speed V > 0, so ∂φ/∂t + V|∇φ| = 0. On a cubic grid of spacing g, one explicit Godunov step Δt replaces a node's value φ by φ − nu·√(a1² + a2² + a3²), where nu = VΔt/g. The upwind differences a1, a2, a3, here assumed positive, are the node's value minus that of its lower neighbour along each axis. Monotonicity requires the new value to be nondecreasing in every old value. The slope in the node's own value involves s = (a1 + a2 + a3)/√(a1² + a2² + a3²); for planar φ, s is the sum of the absolute components of the unit normal. In the derivative, x is an increment of the node's value, which raises each upwind difference by x. In the trigonometric identity, x is the normal's tilt angle from the body diagonal.
-/

open Real

namespace MonotonicityOfTheExplicitGodunovUpdate

/-- For positive upwind differences and positive nu, the derivative of the updated value with respect to the increment x of the node's own value, at x = 0, is 1 − nu·(a1 + a2 + a3)/√(a1² + a2² + a3²), that is, 1 − nu·s. -/
theorem update_slope_in_central_value (a1 a2 a3 nu : ℝ) (ha1 : 0 < a1) (ha2 : 0 < a2) (ha3 : 0 < a3) (hnu : 0 < nu) :
    deriv (fun x ↦ x - nu * √((a1 + x) ^ 2 + (a2 + x) ^ 2 + (a3 + x) ^ 2)) 0 = 1 - nu * (a1 + a2 + a3) / √(a1 ^ 2 + a2 ^ 2 + a3 ^ 2) := by
  have hder : HasDerivAt (fun x ↦ x - nu * √((a1 + x) ^ 2 + (a2 + x) ^ 2 + (a3 + x) ^ 2)) _ 0 :=
    (hasDerivAt_id' _).fun_sub (((((((hasDerivAt_id' _).const_add a1).fun_pow 2).fun_add (((hasDerivAt_id' _).const_add a2).fun_pow 2)).fun_add (((hasDerivAt_id' _).const_add a3).fun_pow 2)).sqrt (by positivity)).const_mul nu)
  rw [hder.deriv]
  ring

/-- Three times the sum of the squares of the upwind differences exceeds the square of their sum by exactly (a1 − a2)² + (a1 − a3)² + (a2 − a3)². -/
theorem cauchy_schwarz_gap_eq_sum_of_squared_differences (a1 a2 a3 : ℝ) (ha1 : 0 < a1) (ha2 : 0 < a2) (ha3 : 0 < a3) :
    3 * (a1 ^ 2 + a2 ^ 2 + a3 ^ 2) - (a1 + a2 + a3) ^ 2 = (a1 - a2) ^ 2 + (a1 - a3) ^ 2 + (a2 - a3) ^ 2 := by
  ring

/-- For the unit normal cos x·(1, 1, 1)/√3 + sin x·(1, −1, 0)/√2, tilted from the body diagonal by an angle x > 0, the three signed components sum to √3·cos x. -/
theorem component_sum_of_normal_tilted_from_diagonal (x : ℝ) (hx : 0 < x) :
    cos x / √3 + sin x / √2 + (cos x / √3 - sin x / √2) + cos x / √3 = √3 * cos x := by
  field_simp
  rw [Real.sq_sqrt (by positivity)]
  ring

end MonotonicityOfTheExplicitGodunovUpdate
